import Mathlib

/-!
# Load dependence of power and efficiency for a transistor with an ohmic knee

A transistor with on-resistance r, fed by supply voltage Vs, drives a tuned load of resistance Rl that shorts all higher harmonics. At phase t the drain voltage is Vs − V1s·cos t and must be at least r times the current (the ohmic knee). For each load the drive is raised until the knee is touched at t = 0; the current ceiling is not reached.

In class B the current is a half sine with peak Ips; V1s is the fundamental voltage amplitude, Ps the output power, etas the drain efficiency (output over supply power), and y = Rl/(2r) the normalized load.

For a general even, nonnegative current waveform with peak Ipg at t = 0, the mean is gz·Ipg, the fundamental amplitude g·Ipg, and the output power Pg. At finite quality factor, k labels the harmonic of order 2k.
-/

open Real

namespace LoadDependenceOfPowerAndEfficiency

/-- With Ips = 2Vs/(Rl + 2r) and V1s = Rl·Ips/2, the margin of the drain voltage over the ohmic drop r·Ips·cos t of the conducting half cycle equals Vs(1 − cos t), whatever the load. -/
theorem knee_margin_independent_of_load (t Vs r Rl Ips V1s : ℝ) (hVs : 0 < Vs) (hr : 0 < r) (hRl : 0 < Rl)
    (eIps : Ips = 2 * Vs / (Rl + 2 * r)) (eV1s : V1s = Rl * Ips / 2) :
    Vs - V1s * cos t - r * Ips * cos t = Vs * (1 - cos t) := by
  subst eV1s eIps
  field_simp
  ring

/-- The derivative of the class B output power Vs²·Rl/(2(Rl + 2r)²) with respect to the load Rl is Vs²(2r − Rl)/(2(Rl + 2r)³). -/
theorem deriv_output_power_wrt_load (Vs r Rl : ℝ) (hVs : 0 < Vs) (hr : 0 < r) (hRl : 0 < Rl) :
    deriv (fun Rl ↦ Vs ^ 2 * Rl / (2 * (Rl + 2 * r) ^ 2)) Rl = Vs ^ 2 * (2 * r - Rl) / (2 * (Rl + 2 * r) ^ 3) := by
  have hder : HasDerivAt (fun Rl ↦ Vs ^ 2 * Rl / (2 * (Rl + 2 * r) ^ 2)) _ Rl :=
    ((hasDerivAt_id' _).const_mul (Vs ^ 2)).fun_div ((((hasDerivAt_id' _).add_const (2 * r)).fun_pow 2).const_mul 2) (by positivity)
  rw [hder.deriv]
  field_simp
  ring

/-- At the load Rl = 2r, the class B output power equals Vs²/(16r). -/
theorem output_power_at_twice_on_resistance (Vs r : ℝ) (hVs : 0 < Vs) (hr : 0 < r) :
    Vs ^ 2 * (2 * r) / (2 * (2 * r + 2 * r) ^ 2) = Vs ^ 2 / (16 * r) := by
  field_simp
  ring

/-- At the load Rl = 2r, the class B efficiency (π/4)·Rl/(Rl + 2r) equals π/8. -/
theorem efficiency_at_twice_on_resistance (r : ℝ) (hr : 0 < r) :
    π / 4 * (2 * r) / (2 * r + 2 * r) = π / 8 := by
  field_simp
  ring

/-- At the load Rl = 2r·y, the class B output power divided by Vs²/(16r) equals 4y/(1 + y)². -/
theorem power_ratio_in_normalized_load (Vs r y : ℝ) (hVs : 0 < Vs) (hr : 0 < r) (hy : 0 < y) :
    Vs ^ 2 * (2 * r * y) / (2 * (2 * r * y + 2 * r) ^ 2) * 16 * r / Vs ^ 2 = 4 * y / (1 + y) ^ 2 := by
  field_simp
  ring

/-- For every positive load, the class B efficiency and output power satisfy (8·etas/π − 1)² = 1 − Ps/P*, where P* = Vs²/(16r). -/
theorem efficiency_power_relation (Vs r Rl Ps etas : ℝ) (hVs : 0 < Vs) (hr : 0 < r) (hRl : 0 < Rl)
    (ePs : Ps = Vs ^ 2 * Rl / (2 * (Rl + 2 * r) ^ 2))
    (eetas : etas = π / 4 * Rl / (Rl + 2 * r)) :
    (8 * etas / π - 1) ^ 2 = 1 - Ps * 16 * r / Vs ^ 2 := by
  subst eetas ePs
  field_simp
  ring

/-- At the load Rl = 4r, the class B output power is 8/9 of Vs²/(16r). -/
theorem power_ratio_at_four_times_on_resistance (Vs r : ℝ) (hVs : 0 < Vs) (hr : 0 < r) :
    Vs ^ 2 * (4 * r) / (2 * (4 * r + 2 * r) ^ 2) * 16 * r / Vs ^ 2 = 8 / 9 := by
  field_simp
  ring

/-- At the load Rl = 4r, the class B efficiency equals π/6. -/
theorem efficiency_at_four_times_on_resistance (r : ℝ) (hr : 0 < r) :
    π / 4 * (4 * r) / (4 * r + 2 * r) = π / 6 := by
  field_simp
  ring

/-- For positive k with nonzero denominators, the term 2k/(4k² − 1)², which appears in the bound on the harmonic voltage at finite quality factor, equals one quarter of 1/(2k − 1)² − 1/(2k + 1)². -/
theorem harmonic_bound_term_as_difference (k : ℝ) (hk : 0 < k) (hne : (4 * k ^ 2 - 1) ^ 2 ≠ 0) (hne1 : (2 * k - 1) ^ 2 ≠ 0) :
    2 * k / (4 * k ^ 2 - 1) ^ 2 = (1 / (2 * k - 1) ^ 2 - 1 / (2 * k + 1) ^ 2) / 4 := by
  grind

/-- For a general waveform with peak current Ipg = Vs/(r + g·Rl) at knee contact, the output power Pg = Rl·(g·Ipg)²/2 equals Vs²·Rl/(2(Rl + r/g)²). -/
theorem general_waveform_output_power (Vs r Rl g Ipg Pg : ℝ) (hVs : 0 < Vs) (hr : 0 < r) (hRl : 0 < Rl) (hg : 0 < g)
    (eIpg : Ipg = Vs / (r + g * Rl)) (ePg : Pg = Rl * (g * Ipg) ^ 2 / 2) :
    Pg = Vs ^ 2 * Rl / (2 * (Rl + r / g) ^ 2) := by
  subst ePg eIpg
  field_simp
  ring

/-- For a general waveform at knee contact, the output power Pg divided by the supply power Vs·gz·Ipg equals (g/(2gz))·Rl/(Rl + r/g). -/
theorem general_waveform_efficiency (Vs r Rl g gz Ipg Pg : ℝ) (hVs : 0 < Vs) (hr : 0 < r) (hRl : 0 < Rl) (hg : 0 < g)
    (hgz : 0 < gz) (eIpg : Ipg = Vs / (r + g * Rl)) (ePg : Pg = Rl * (g * Ipg) ^ 2 / 2) :
    Pg / (Vs * gz * Ipg) = g / (2 * gz) * Rl / (Rl + r / g) := by
  subst ePg eIpg
  field_simp
  ring

/-- For a general waveform at knee contact, the output power at the load Rl = r/g equals g·Vs²/(8r). -/
theorem general_waveform_power_at_load_r_div_g (Vs r g : ℝ) (hVs : 0 < Vs) (hr : 0 < r) (hg : 0 < g) :
    r / g * (g * (Vs / (r + g * (r / g)))) ^ 2 / 2 = g * Vs ^ 2 / (8 * r) := by
  field_simp
  ring

end LoadDependenceOfPowerAndEfficiency
